import Mathlib

/-!
# Antisite disorder in an AB compound under an ion beam

In a fully occupied 1:1 compound AB, the antisite fraction a is the fraction of sites holding the wrong host species. An ion beam refills each site at rate p = sJ (cross-section s, flux J), with A or B equally likely; implanted atoms are ignored. Thermal reordering removes each antisite at rate g. With constant rates and a(0) = 0, the model is da/dt = p/2 − (p + g)a, where t is the exposure time. The theorems concern the expression

a = p/(2(p + g)) · (1 − exp(−(p + g)t)),

whose value is called af. The dimensionless groups are the scaled fluence x = pt and the rate ratio r = g/p, so p = x/t and g = rx/t. The symbol ax denotes the scaled form (1 − exp(−(1 + r)x))/(2(1 + r)).
-/

open Real

namespace AntisiteDisorderInAnAbCompound

/-- For positive p, g and t, the expression af for the antisite fraction has time derivative p/2 − (p + g)·af. -/
theorem antisite_fraction_satisfies_rate_equation (p g t af : ℝ) (hp : 0 < p) (hg : 0 < g) (ht : 0 < t)
    (eaf : af = p / (2 * (p + g)) * (1 - exp ((-(p + g)) * t))) :
    deriv (fun t ↦ p / (2 * (p + g)) * (1 - exp ((-(p + g)) * t))) t = p / 2 - (p + g) * af := by
  subst eaf
  have hder : HasDerivAt (fun t ↦ p / (2 * (p + g)) * (1 - exp ((-(p + g)) * t))) _ t :=
    (((hasDerivAt_id' _).const_mul (-(p + g))).exp.const_sub 1).const_mul (p / (2 * (p + g)))
  rw [hder.deriv]
  field_simp
  ring

/-- With p = x/t and g = rx/t for positive t, x and r, the antisite fraction equals the scaled form ax, which depends only on x and r. -/
theorem antisite_fraction_in_dimensionless_groups (t x r ax : ℝ) (ht : 0 < t) (hx : 0 < x) (hr : 0 < r)
    (eax : ax = (1 - exp ((-(1 + r)) * x)) / (2 * (1 + r))) :
    x / t / (2 * (x / t + r * x / t)) * (1 - exp ((-(x / t + r * x / t)) * t)) = ax := by
  subst eax
  field_simp

/-- At fixed positive g and t, the derivative of the antisite fraction with respect to the refill rate p, taken at p = 0, is (1 − exp(−gt))/(2g). -/
theorem slope_in_refill_rate_at_zero_refill_rate (g t : ℝ) (hg : 0 < g) (ht : 0 < t) (hne : 2 * (0 + g) ≠ 0) :
    deriv (fun p ↦ p / (2 * (p + g)) * (1 - exp ((-(p + g)) * t))) 0 = (1 - exp ((-g) * t)) / (2 * g) := by
  have hder : HasDerivAt (fun p ↦ p / (2 * (p + g)) * (1 - exp ((-(p + g)) * t))) _ 0 :=
    ((hasDerivAt_id' _).fun_div (((hasDerivAt_id' _).add_const g).const_mul 2) (by positivity)).fun_mul ((((hasDerivAt_id' _).add_const g).fun_neg.mul_const t).exp.const_sub 1)
  rw [hder.deriv]
  field_simp
  ring

/-- At reordering rate g = 0, with p and t positive, the antisite fraction equals (1 − exp(−pt))/2. -/
theorem antisite_fraction_without_reordering (p t : ℝ) (hp : 0 < p) (ht : 0 < t) (hne : 2 * (p + 0) ≠ 0) :
    p / (2 * (p + 0)) * (1 - exp ((-(p + 0)) * t)) = (1 - exp ((-p) * t)) / 2 := by
  field_simp
  ring

/-- At fixed positive p and t, the derivative of the antisite fraction with respect to the reordering rate g, taken at g = 0, is −(1 − (1 + pt)·exp(−pt))/(2p). -/
theorem slope_in_reordering_rate_at_zero_reordering_rate (p t : ℝ) (hp : 0 < p) (ht : 0 < t) (hne : 2 * (p + 0) ≠ 0) :
    deriv (fun g ↦ p / (2 * (p + g)) * (1 - exp ((-(p + g)) * t))) 0 = (-(1 - (1 + p * t) * exp ((-p) * t))) / (2 * p) := by
  have hder : HasDerivAt (fun g ↦ p / (2 * (p + g)) * (1 - exp ((-(p + g)) * t))) _ 0 :=
    ((hasDerivAt_const _ p).fun_div (((hasDerivAt_id' _).const_add p).const_mul 2) (by positivity)).fun_mul ((((hasDerivAt_id' _).const_add p).fun_neg.mul_const t).exp.const_sub 1)
  rw [hder.deriv]
  field_simp
  ring

end AntisiteDisorderInAnAbCompound
